import Mathlib

/-!
# Dry thickness of a spin-coated film with evaporation

A Newtonian resist film, well mixed and radially uniform, covers a disc spinning at angular velocity om. Viscous stress balances centrifugal force, volumes add, and only solvent evaporates, at volume ee per area and time. The film has density dn, viscosity vis and thickness y; r is radius, z height above the disc. ss and ll are the solute and solvent volumes per area, f = ss/(ss+ll) the solute fraction, and Qs the volume removed by outflow per area and time.

For constant vis and ee, p is the initial solute fraction and x = h₀/h*, with initial thickness h₀ and h* = (3·vis·ee/(2·dn·om²))^(1/3). The dry thickness is h_f = p·h₀·[1+(1−p³)x³]^(−1/3), and its dilute form is h_d = p·h₀·(1+x³)^(−1/3). Meyerhofer's estimate h_M = p·h_c assumes outflow alone down to thickness h_c = h*·(1−p)^(−1/3), then drying alone.
-/

open Real

namespace DryThicknessOfASpinCoated

/-- The radial velocity profile dn·om²·r·(y·z − z²/2)/vis has zero derivative with respect to the height z at the free surface z = y. -/
theorem no_shear_at_free_surface (r y dn om vis : ℝ) (hr : 0 < r) (hy : 0 < y) (hdn : 0 < dn) (hom : 0 < om)
    (hvis : 0 < vis) :
    deriv (fun z ↦ dn * om ^ 2 * r * (y * z - z ^ 2 / 2) / vis) y = 0 := by
  have hder : HasDerivAt (fun z ↦ dn * om ^ 2 * r * (y * z - z ^ 2 / 2) / vis) _ y :=
    ((((hasDerivAt_id' _).const_mul y).fun_sub (((hasDerivAt_id' _).fun_pow 2).div_const 2)).const_mul (dn * om ^ 2 * r)).div_const vis
  rw [hder.deriv]
  ring

/-- For the radial flux q = dn·om²·r·y³/(3·vis) of a uniform film, the outflow per area (1/r)·∂(r·q)/∂r equals 2·dn·om²·y³/(3·vis), which does not depend on r. -/
theorem outflow_rate_independent_of_radius (r y dn om vis : ℝ) (hr : 0 < r) (hy : 0 < y) (hdn : 0 < dn) (hom : 0 < om)
    (hvis : 0 < vis) :
    deriv (fun r ↦ r * dn * om ^ 2 * r * y ^ 3 / (3 * vis)) r / r = 2 * dn * om ^ 2 * y ^ 3 / (3 * vis) := by
  have hder : HasDerivAt (fun r ↦ r * dn * om ^ 2 * r * y ^ 3 / (3 * vis)) _ r :=
    (((((hasDerivAt_id' _).mul_const dn).mul_const (om ^ 2)).fun_mul (hasDerivAt_id' _)).mul_const (y ^ 3)).div_const (3 * vis)
  rw [hder.deriv]
  field_simp
  ring

/-- With the rates −f·Qs for the solute volume and −(1−f)·Qs − ee for the solvent volume, the chain-rule expression for the time derivative of f = ss/(ss+ll) equals f·ee/(ss+ll). The outflow Qs cancels. -/
theorem solute_fraction_rate_from_evaporation (ss ll ee Qs : ℝ) (hss : 0 < ss) (hll : 0 < ll) (hee : 0 < ee) (hQs : 0 < Qs) :
    deriv (fun ss ↦ ss / (ss + ll)) ss * ((-(ss / (ss + ll))) * Qs) + deriv (fun ll ↦ ss / (ss + ll)) ll * ((-(1 - ss / (ss + ll))) * Qs - ee) = ss / (ss + ll) * ee / (ss + ll) := by
  have hder1 : HasDerivAt (fun ss ↦ ss / (ss + ll)) _ ss :=
    (hasDerivAt_id' _).fun_div ((hasDerivAt_id' _).add_const ll) (by positivity)
  have hder2 : HasDerivAt (fun ll ↦ ss / (ss + ll)) _ ll :=
    (hasDerivAt_const _ ss).fun_div ((hasDerivAt_id' _).const_add ss) (by positivity)
  rw [hder1.deriv, hder2.deriv]
  field_simp
  ring

/-- At thickness ss/f, the rate of change of the solute volume, −f·2·dn·om²·(ss/f)³/(3·vis), divided by that of the solute fraction, f·ee/(ss/f), equals −2·dn·om²·ss⁴/(3·vis·ee·f⁴). -/
theorem solute_volume_change_per_solute_fraction (ss dn om vis ee f : ℝ) (hss : 0 < ss) (hdn : 0 < dn) (hom : 0 < om) (hvis : 0 < vis)
    (hee : 0 < ee) (hf : 0 < f) :
    (-f) * 2 * dn * om ^ 2 * (ss / f) ^ 3 / (3 * vis) / (f * ee / (ss / f)) = (-2) * dn * om ^ 2 * ss ^ 4 / (3 * vis * ee * f ^ 4) := by
  field_simp

/-- The derivative of 1/ss³ with respect to ss, multiplied by the slope d(ss)/df = −2·dn·om²·ss⁴/(3·vis·ee·f⁴), equals 2·dn·om²/(vis·ee·f⁴), which does not contain ss. -/
theorem inverse_cube_solute_volume_slope (ss dn om vis ee f : ℝ) (hss : 0 < ss) (hdn : 0 < dn) (hom : 0 < om) (hvis : 0 < vis)
    (hee : 0 < ee) (hf : 0 < f) :
    deriv (fun ss ↦ 1 / ss ^ 3) ss * ((-2) * dn * om ^ 2 * ss ^ 4 / (3 * vis * ee * f ^ 4)) = 2 * dn * om ^ 2 / (vis * ee * f ^ 4) := by
  have hder : HasDerivAt (fun ss ↦ 1 / ss ^ 3) _ ss :=
    (hasDerivAt_const _ 1).fun_div ((hasDerivAt_id' _).fun_pow 3) (by positivity)
  rw [hder.deriv]
  field_simp
  ring

/-- The cubed ratio of the dilute form to the dry thickness, (h_d/h_f)³ = (1+(1−p³)x³)/(1+x³), equals 1 − p³x³/(1+x³). -/
theorem cubed_ratio_of_dilute_form_to_dry_thickness (x p : ℝ) (hx : 0 < x) (hp : 0 < p) :
    (1 + (1 - p ^ 3) * x ^ 3) / (1 + x ^ 3) = 1 - p ^ 3 * x ^ 3 / (1 + x ^ 3) := by
  field_simp
  ring

/-- The cubed ratio of Meyerhofer's estimate to the dry thickness, (h_M/h_f)³, written in terms of p and x, equals 1 + p + p² + 1/((1−p)x³). The last term is (h_c/h₀)³. -/
theorem cubed_ratio_of_meyerhofer_estimate_to_dry_thickness (x p : ℝ) (hx : 0 < x) (hp : 0 < p) (hne : 1 - p ≠ 0) (hne1 : (1 - p) * x ^ 3 ≠ 0) :
    p ^ 3 / (1 - p) * (1 + (1 - p ^ 3) * x ^ 3) / (p * x) ^ 3 = 1 + p + p ^ 2 + 1 / ((1 - p) * x ^ 3) := by
  field_simp
  ring

end DryThicknessOfASpinCoated
